import Mathlib

/-!
# Decay of gap states in the two-wave model of a crystal

An electron moves in the weak potential V(exp(iGx) + exp(−iGx)) of period a. Only the two plane waves degenerate at the zone boundary G/2 are kept. The boundary kinetic energy is E₀ = ħ²G²/(8m), the free-electron velocity there is v = ħG/(2m), and the gap is 2|V|. A gap state of energy E with envelope exp(−κx) obeys (E − E₀ + s)² = V² − 4E₀s, where s = ħ²κ²/(2m). The decay constant κ is largest at the branch point, a distance Δ below midgap E₀.

In the theorems, hb is ħ, mm the mass m, Gs is G = 2π/a, qs a real wave number q measured from the zone boundary, En the energy E measured from the mean potential, Ez is E₀, Dl is Δ = V²/(4E₀), and Egs the gap E_g = 2|V|. All are taken positive.
-/

open Real

namespace DecayOfGapStatesInThe

/-- The kinetic energy of the plane wave with wave number G/2 + q equals E₀ + ħ²q²/(2m) + ħvq. -/
theorem kinetic_energy_expansion_at_zone_boundary (hb mm Gs qs : ℝ) (hhb : 0 < hb) (hmm : 0 < mm) (hGs : 0 < Gs) (hqs : 0 < qs) :
    hb ^ 2 * (Gs / 2 + qs) ^ 2 / (2 * mm) = hb ^ 2 * Gs ^ 2 / (8 * mm) + hb ^ 2 * qs ^ 2 / (2 * mm) + hb * (hb * Gs / (2 * mm)) * qs := by
  ring

/-- The value s = Δ − (√(E + Δ) − √E₀)² satisfies (E − E₀ + s)² + 4E₀s = 4E₀Δ, the equation for a decaying state with V² written as 4E₀Δ. -/
theorem gap_loop_solves_decay_equation (En Ez Dl : ℝ) (hEn : 0 < En) (hEz : 0 < Ez) (hDl : 0 < Dl) :
    (En - Ez + Dl - (√(En + Dl) - √Ez) ^ 2) ^ 2 + 4 * Ez * (Dl - (√(En + Dl) - √Ez) ^ 2) = 4 * Ez * Dl := by
  grind

/-- The two expressions for the largest decay constant agree: E_g/(2ħv), with v = ħG/(2m), equals mE_g/(ħ²G). -/
theorem max_decay_constant_as_gap_over_velocity (hb mm Gs Egs : ℝ) (hhb : 0 < hb) (hmm : 0 < mm) (hGs : 0 < Gs) (hEgs : 0 < Egs) :
    Egs / (2 * hb * (hb * Gs / (2 * mm))) = mm * Egs / (hb ^ 2 * Gs) := by
  field_simp

/-- For κ = mE_g/(ħ²G), the energy ħ²κ²/(2m) equals E_g²/(16E₀), which is the offset Δ written in terms of the gap. -/
theorem branch_point_offset_from_max_decay_constant (hb mm Gs Egs : ℝ) (hhb : 0 < hb) (hmm : 0 < mm) (hGs : 0 < Gs) (hEgs : 0 < Egs) :
    hb ^ 2 * (mm * Egs / (hb ^ 2 * Gs)) ^ 2 / (2 * mm) = Egs ^ 2 / (16 * hb ^ 2 * Gs ^ 2 / (8 * mm)) := by
  field_simp
  ring

end DecayOfGapStatesInThe
